import Mathlib

/-!
# Slater's averaged exchange potential: algebra and calculus steps

Slater's potential v_S is the density-weighted average of Hartree–Fock exchange for one spin, in atomic units. K is the exchange operator, γ the density matrix and ρₛ the spin density. All variables are positive reals.

In the two-point model of the exchange energy, a, b are the first orbital's values at points 1, 2, and u, w the second orbital's; p and q replace the Coulomb kernel at equal and different points respectively.

In the squared-error identity, a, b are two orbitals' values at one point, p, q the values there of K applied to them, and u is a trial potential replacing −K.

In the uniform electron gas, k is the Fermi wave number and y is k times the distance from the electron. The exchange hole is 9ρₛj₁(y)²/y²; j₀ and j₁ are spherical Bessel functions.
-/

open Real

namespace SlaterSAveragedExchangePotentialAlgebra

/-- For two real orbitals with positive values on two points, let γ₁₁ = a² + u², γ₂₂ = b² + w² and γ₁₂ = ab + uw. The derivative of the exchange energy −½(pγ₁₁² + pγ₂₂² + 2qγ₁₂²) with respect to a is −2(pγ₁₁a + qγ₁₂b), that is, −2 times the value at point 1 of K applied to the first orbital. -/
theorem two_point_exchange_energy_derivative (a b u w p q : ℝ) (ha : 0 < a) (hb : 0 < b) (hu : 0 < u) (hw : 0 < w) (hp : 0 < p)
    (hq : 0 < q) :
    deriv (fun a ↦ (-(p * (a ^ 2 + u ^ 2) ^ 2 + p * (b ^ 2 + w ^ 2) ^ 2 + 2 * q * (a * b + u * w) ^ 2)) / 2) a = (-2) * (p * (a ^ 2 + u ^ 2) * a + q * (a * b + u * w) * b) := by
  have hder : HasDerivAt (fun a ↦ (-(p * (a ^ 2 + u ^ 2) ^ 2 + p * (b ^ 2 + w ^ 2) ^ 2 + 2 * q * (a * b + u * w) ^ 2)) / 2) _ a :=
    (((((((hasDerivAt_id' _).fun_pow 2).add_const (u ^ 2)).fun_pow 2).const_mul p).add_const (p * (b ^ 2 + w ^ 2) ^ 2)).fun_add (((((hasDerivAt_id' _).mul_const b).add_const (u * w)).fun_pow 2).const_mul (2 * q))).fun_neg.div_const 2
  rw [hder.deriv]
  ring

/-- For two real orbitals at one point, with a, b, p, q and u positive, the squared error Q(u) = (p + ua)² + (q + ub)² equals Q(v_S) + ρₛ(u − v_S)², where ρₛ = a² + b² and v_S = −(ap + bq)/ρₛ. -/
theorem exchange_squared_error_completed_square (a b u p q : ℝ) (ha : 0 < a) (hb : 0 < b) (hu : 0 < u) (hp : 0 < p) (hq : 0 < q) :
    (p + u * a) ^ 2 + (q + u * b) ^ 2 = (p - a * (a * p + b * q) / (a ^ 2 + b ^ 2)) ^ 2 + (q - b * (a * p + b * q) / (a ^ 2 + b ^ 2)) ^ 2 + (a ^ 2 + b ^ 2) * (u + (a * p + b * q) / (a ^ 2 + b ^ 2)) ^ 2 := by
  field_simp
  ring

/-- For y > 0, the derivative of j₀² + j₁² with respect to y is −4j₁²/y, where j₀ = (sin y)/y and j₁ = (sin y − y cos y)/y². -/
theorem spherical_bessel_sum_of_squares_derivative (y : ℝ) (hy : 0 < y) :
    deriv (fun y ↦ (sin y / y) ^ 2 + ((sin y - y * cos y) / y ^ 2) ^ 2) y = (-4) * ((sin y - y * cos y) / y ^ 2) ^ 2 / y := by
  have hder : HasDerivAt (fun y ↦ (sin y / y) ^ 2 + ((sin y - y * cos y) / y ^ 2) ^ 2) _ y :=
    (((hasDerivAt_id' _).sin.fun_div (hasDerivAt_id' _) (by positivity)).fun_pow 2).fun_add ((((hasDerivAt_id' _).sin.fun_sub ((hasDerivAt_id' _).fun_mul (hasDerivAt_id' _).cos)).fun_div ((hasDerivAt_id' _).fun_pow 2) (by positivity)).fun_pow 2)
  rw [hder.deriv]
  grind

/-- With the uniform-gas spin density ρₛ = k³/(6π²), the factor 4π·9ρₛ/k², which multiplies −∫₀^∞ j₁(y)²/y dy in the potential of the exchange hole, equals 6k/π. -/
theorem uniform_gas_exchange_hole_potential_prefactor (k : ℝ) (hk : 0 < k) :
    4 * π * 9 * (k ^ 3 / (6 * π ^ 2)) / k ^ 2 = 6 * k / π := by
  field_simp
  ring

end SlaterSAveragedExchangePotentialAlgebra
